import Mathlib

/-!
# Mass enhancement of a Rashba electron coupled to phonons

One electron in a two-dimensional band with Rashba splitting couples locally, independently of spin, to dispersionless phonons of energy w at zero temperature (ħ = 1). The two branches are (k ± kz)²/(2·ms), where k is the magnitude of the wave vector, ms the band mass and kz the radius of the circle of energy minima. Ac is the area of a surface cell, en the electron energy above the minimum, and b = kz²/(2·ms) the energy at which the branches cross.

To second order in the coupling, with no upper limit on the band energies, the relative increase of the radial mass is λ(1 + y·arctan y), where y = √(b/w) and λ is its value without splitting. It follows from an integral over en of the density of states divided by (w + en)². In the theorem on the primitive, y is instead √en.
-/

open Real

namespace MassEnhancementOfARashbaElectron

/-- Above the branch crossing, the number of states per cell and per spin up to the energy en is Ac·((kz + p)² + (p − kz)²)/(8π) with p = √(2·ms·en). The derivative of this expression with respect to en is ms·Ac/(2π), which depends on neither en nor kz. -/
theorem density_of_states_above_branch_crossing (ms Ac kz en : ℝ) (hms : 0 < ms) (hAc : 0 < Ac) (hkz : 0 < kz) (hen : 0 < en) :
    deriv (fun en ↦ Ac * ((kz + √(2 * ms * en)) ^ 2 + (√(2 * ms * en) - kz) ^ 2) / (8 * π)) en = ms * Ac / (2 * π) := by
  have hder : HasDerivAt (fun en ↦ Ac * ((kz + √(2 * ms * en)) ^ 2 + (√(2 * ms * en) - kz) ^ 2) / (8 * π)) _ en :=
    (((((((hasDerivAt_id' _).const_mul (2 * ms)).sqrt (by positivity)).const_add kz).fun_pow 2).fun_add (((((hasDerivAt_id' _).const_mul (2 * ms)).sqrt (by positivity)).sub_const kz).fun_pow 2)).const_mul Ac).div_const (8 * π)
  rw [hder.deriv]
  field_simp
  ring

/-- The function y/(2w(w + y²)) + arctan(y/√w)/(2w^(3/2)) has the derivative 1/(w + y²)² with respect to y, the square root of the electron energy. -/
theorem primitive_for_integral_below_crossing (w y : ℝ) (hw : 0 < w) (hy : 0 < y) :
    deriv (fun y ↦ y / (2 * w * (w + y ^ 2)) + arctan (y / √w) / (2 * (√w) ^ 3)) y = 1 / (w + y ^ 2) ^ 2 := by
  have hder : HasDerivAt (fun y ↦ y / (2 * w * (w + y ^ 2)) + arctan (y / √w) / (2 * (√w) ^ 3)) _ y :=
    ((hasDerivAt_id' _).fun_div ((((hasDerivAt_id' _).fun_pow 2).const_add w).const_mul (2 * w)) (by positivity)).fun_add (((hasDerivAt_id' _).div_const (√w)).arctan.div_const (2 * (√w) ^ 3))
  rw [hder.deriv]
  field_simp
  rw [Real.sq_sqrt (by positivity)]
  ring

/-- The rational term b/(w(w + b)) from the band energies below the crossing and the term 1/(w + b) from those above it add up to 1/w, the inverse phonon energy. -/
theorem rational_terms_below_and_above_crossing_sum (w b : ℝ) (hw : 0 < w) (hb : 0 < b) :
    b / (w * (w + b)) + 1 / (w + b) = 1 / w := by
  field_simp
  ring

/-- The factor 1 + y·arctan y in the mass enhancement has the derivative arctan y + y/(1 + y²) with respect to y, the square root of the ratio of crossing energy to phonon energy. -/
theorem deriv_mass_enhancement_factor (y : ℝ) (hy : 0 < y) :
    deriv (fun y ↦ 1 + y * arctan y) y = arctan y + y / (1 + y ^ 2) := by
  have hder : HasDerivAt (fun y ↦ 1 + y * arctan y) _ y :=
    ((hasDerivAt_id' _).fun_mul (hasDerivAt_id' _).arctan).const_add 1
  rw [hder.deriv]
  ring

end MassEnhancementOfARashbaElectron
